import Mathlib

/-!
# Error propagation from the lithium density block to the bond parameters of a LiH model

In a one-electron model of LiH, a Li hybrid u at energy 0 couples through the matrix element −t (t > 0) to the H 1s orbital at energy −Δ. The filled bonding orbital has weight nn on Li (0 < nn < 1) and energy −g, where g > 0 is the gap to the lowest empty level. Then Δ = g(1 − 2nn)/(1 − nn) and t = g√(nn/(1 − nn)).

Both nn and u are obtained from the 3×3 axial Li block of the density matrix per spin. Its error is a symmetric matrix E whose six elements are assumed independent with equal variance. First-order errors in nn and u contain forms xᵀEy with y = u; x1, x2, x3 and y1, y2, y3 are the components of x and y in the Li 1s, 2s, 2p_z basis.
-/

open Real

namespace ErrorPropagationFromTheLithiumDensity

/-- In xᵀEy, the six independent elements of the symmetric matrix E have coefficients xᵢyᵢ (diagonal) and xᵢyⱼ + xⱼyᵢ (i < j). The squares of these coefficients sum to |x|²|y|² + (x·y)² − Σᵢ(xᵢyᵢ)². -/
theorem sum_sq_coefficients_of_symmetric_error_form (x1 x2 x3 y1 y2 y3 : ℝ) :
    (x1 * y1) ^ 2 + (x2 * y2) ^ 2 + (x3 * y3) ^ 2 + (x1 * y2 + x2 * y1) ^ 2 + (x1 * y3 + x3 * y1) ^ 2 + (x2 * y3 + x3 * y2) ^ 2 = (x1 ^ 2 + x2 ^ 2 + x3 ^ 2) * (y1 ^ 2 + y2 ^ 2 + y3 ^ 2) + (x1 * y1 + x2 * y2 + x3 * y3) ^ 2 - (x1 * y1) ^ 2 - (x2 * y2) ^ 2 - (x3 * y3) ^ 2 := by
  ring

/-- At fixed gap g, the derivative of the level offset Δ = g(1 − 2nn)/(1 − nn) with respect to the Li weight nn is −g/(1 − nn)². -/
theorem deriv_level_offset_wrt_li_weight (nn g : ℝ) (hnn : 0 < nn) (hg : 0 < g) (hne : 1 - nn ≠ 0) (hne1 : (1 - nn) ^ 2 ≠ 0) :
    deriv (fun nn ↦ g * (1 - 2 * nn) / (1 - nn)) nn = (-g) / (1 - nn) ^ 2 := by
  have hder : HasDerivAt (fun nn ↦ g * (1 - 2 * nn) / (1 - nn)) _ nn :=
    ((((hasDerivAt_id' _).const_mul 2).const_sub 1).const_mul g).fun_div ((hasDerivAt_id' _).const_sub 1) hne
  rw [hder.deriv]
  ring

/-- At fixed gap g, the derivative of the coupling t = g√(nn/(1 − nn)) with respect to the Li weight nn is t/(2nn(1 − nn)). -/
theorem deriv_coupling_wrt_li_weight (nn g : ℝ) (hnn : 0 < nn) (hg : 0 < g) (hne : 1 - nn ≠ 0) (hne1 : 2 * nn * (1 - nn) ≠ 0) :
    deriv (fun nn ↦ g * √(nn / (1 - nn))) nn = g * √(nn / (1 - nn)) / (2 * nn * (1 - nn)) := by
  have hder : HasDerivAt (fun nn ↦ g * √(nn / (1 - nn))) _ nn :=
    (((hasDerivAt_id' _).fun_div ((hasDerivAt_id' _).const_sub 1) hne).sqrt (by positivity)).const_mul g
  rw [hder.deriv]
  grind

end ErrorPropagationFromTheLithiumDensity
